import Mathlib

/-!
# Capillary pairing of wet walls with equal and alternating gaps

Parallel elastic walls, clamped at the base, have liquid filling every gap. A gap of top width w has suction 2g/w, where g = γ cos θ (surface tension times cosine of the contact angle). The pressure difference is the only load, and deflections are small. The dry gaps alternate between d(1 − e) and d(1 + e), where d is the mean gap and e the relative mismatch. Each wall tip moves by u toward its narrow gap, so the wet gaps are d(1 − s) and d(1 + s), with s = e + 2u/d. For equal dry gaps, alternate pairing gives widths d − 2u and d + 2u. Balancing capillary and elastic loads gives Λ = (1 − e/s)(1 − s²), where Λ = (H/H_c)⁴, H is the wall height and H_c the limiting height for equal gaps.
-/

open Real

namespace CapillaryPairingOfWetWallsWith

/-- For equal dry gaps d and alternate pairing, the derivative of the net capillary pressure on a wall with respect to the tip deflection u is 8g/d² at u = 0. -/
theorem pairing_pressure_slope_at_equal_gaps (g d : ℝ) (hg : 0 < g) (hd : 0 < d) (hne : d - 2 * 0 ≠ 0) (hne1 : d + 2 * 0 ≠ 0) :
    deriv (fun u ↦ 2 * g * (1 / (d - 2 * u) - 1 / (d + 2 * u))) 0 = 8 * g / d ^ 2 := by
  have hder : HasDerivAt (fun u ↦ 2 * g * (1 / (d - 2 * u) - 1 / (d + 2 * u))) _ 0 :=
    (((hasDerivAt_const _ 1).fun_div (((hasDerivAt_id' _).const_mul 2).const_sub d) (by positivity)).fun_sub ((hasDerivAt_const _ 1).fun_div (((hasDerivAt_id' _).const_mul 2).const_add d) (by positivity))).const_mul (2 * g)
  rw [hder.deriv]
  ring

/-- The suctions in wet gaps of widths d(1 − s) and d(1 + s) differ by 4gs/(d(1 − s²)), the net capillary pressure on the wall between them. -/
theorem net_capillary_pressure_for_alternating_gaps (g d s : ℝ) (hg : 0 < g) (hd : 0 < d) (hs : 0 < s) (hne : 1 - s ≠ 0)
    (hne1 : d * (1 - s ^ 2) ≠ 0) :
    2 * g / d * (1 / (1 - s) - 1 / (1 + s)) = 4 * g * s / (d * (1 - s ^ 2)) := by
  grind

/-- At fixed dry mismatch e, the derivative of the equilibrium load parameter Λ = (1 − e/s)(1 − s²) with respect to the wet mismatch s is e/s² + e − 2s. -/
theorem equilibrium_load_derivative_in_wet_mismatch (e s : ℝ) (he : 0 < e) (hs : 0 < s) :
    deriv (fun s ↦ (1 - e / s) * (1 - s ^ 2)) s = e / s ^ 2 + e - 2 * s := by
  have hder : HasDerivAt (fun s ↦ (1 - e / s) * (1 - s ^ 2)) _ s :=
    (((hasDerivAt_const _ e).fun_div (hasDerivAt_id' _) (by positivity)).const_sub 1).fun_mul (((hasDerivAt_id' _).fun_pow 2).const_sub 1)
  rw [hder.deriv]
  field_simp
  ring

/-- When the dry mismatch is e = 2s³/(1 + s²), the condition for Λ to be stationary in s, the equilibrium load parameter Λ equals (1 − s²)²/(1 + s²). -/
theorem equilibrium_load_at_stationary_point (s : ℝ) (hs : 0 < s) :
    (1 - 2 * s ^ 3 / (1 + s ^ 2) / s) * (1 - s ^ 2) = (1 - s ^ 2) ^ 2 / (1 + s ^ 2) := by
  field_simp
  ring

end CapillaryPairingOfWetWallsWith
